import Mathlib

/-!
# Bending of a layered stack: interlayer slip and Poisson contraction

A stack of identical elastic layers at fixed spacing dd bends cylindrically. Each layer is isotropic in its plane, with two-dimensional stiffness Cs = C₁₁, bending rigidity Ds and Poisson ratio nu = C₁₂/C₁₁. A slip s between neighbours costs Kk·s²/2 per unit area.

Under a periodic load of wavevector qq, a bilayer has, at position X, the deflection Wa·cos(qq·X) and the in-plane displacements Ua·sin(qq·X) (lower layer) and Ub·sin(qq·X) (upper layer). Its slip amplitude is S = Ub − Ua − qq·dd·Wa, and Φ is twice its period-averaged elastic energy per unit area.

In the parabola theorem, n is the number of layers, x the interface index (both taken as real), and y(x) the rescaled slip amplitude in the long-wave limit. In the Poisson theorem, x and z are the longitudinal and transverse in-plane normal strains of one layer.
-/

open Real

namespace BendingOfALayeredStackInterlayer

/-- For a bilayer with positive parameters and amplitudes, the derivative of Φ = [Cs·qq²·(Ua² + Ub²) + 2·Ds·qq⁴·Wa² + Kk·S²]/2 with respect to the lower layer's amplitude Ua is Cs·qq²·Ua − Kk·S. -/
theorem bilayer_energy_deriv_lower_layer_amplitude (dd Cs Ds Kk qq Ua Ub Wa : ℝ) (hdd : 0 < dd) (hCs : 0 < Cs) (hDs : 0 < Ds) (hKk : 0 < Kk)
    (hqq : 0 < qq) (hUa : 0 < Ua) (hUb : 0 < Ub) (hWa : 0 < Wa) :
    deriv (fun Ua ↦ (Cs * qq ^ 2 * (Ua ^ 2 + Ub ^ 2) + 2 * Ds * qq ^ 4 * Wa ^ 2 + Kk * (Ub - Ua - qq * dd * Wa) ^ 2) / 2) Ua = Cs * qq ^ 2 * Ua - Kk * (Ub - Ua - qq * dd * Wa) := by
  have hder : HasDerivAt (fun Ua ↦ (Cs * qq ^ 2 * (Ua ^ 2 + Ub ^ 2) + 2 * Ds * qq ^ 4 * Wa ^ 2 + Kk * (Ub - Ua - qq * dd * Wa) ^ 2) / 2) _ Ua :=
    ((((((hasDerivAt_id' _).fun_pow 2).add_const (Ub ^ 2)).const_mul (Cs * qq ^ 2)).add_const (2 * Ds * qq ^ 4 * Wa ^ 2)).fun_add (((((hasDerivAt_id' _).const_sub Ub).sub_const (qq * dd * Wa)).fun_pow 2).const_mul Kk)).div_const 2
  rw [hder.deriv]
  ring

/-- The parabola y(x) = x(n − x)/2 satisfies the long-wave difference equation for the slips, 2y(x) − y(x − 1) − y(x + 1) = 1. -/
theorem parabola_solves_long_wave_slip_equation (n x : ℝ) (hn : 0 < n) (hx : 0 < x) :
    2 * (x * (n - x) / 2) - (x - 1) * (n - x + 1) / 2 - (x + 1) * (n - x - 1) / 2 = 1 := by
  ring

/-- For positive Cs, nu and longitudinal strain x, the in-plane energy per unit area of a layer, Cs·(x² + z²)/2 + nu·Cs·x·z, has zero derivative with respect to the transverse strain z at z = −nu·x. -/
theorem layer_energy_stationary_at_poisson_contraction (x Cs nu : ℝ) (hx : 0 < x) (hCs : 0 < Cs) (hnu : 0 < nu) :
    deriv (fun z ↦ Cs * (x ^ 2 + z ^ 2) / 2 + nu * Cs * x * z) ((-nu) * x) = 0 := by
  have hder : HasDerivAt (fun z ↦ Cs * (x ^ 2 + z ^ 2) / 2 + nu * Cs * x * z) _ ((-nu) * x) :=
    (((((hasDerivAt_id' _).fun_pow 2).const_add (x ^ 2)).const_mul Cs).div_const 2).fun_add ((hasDerivAt_id' _).const_mul (nu * Cs * x))
  rw [hder.deriv]
  ring

end BendingOfALayeredStackInterlayer
